import Mathlib

/-!
# From Z exchange to the weak charge of a nucleus

Electrons and quarks exchange one Z boson at tree level, to lowest order in derivatives. M is the Z mass, g the SU(2) coupling, th the weak mixing angle θ_W, and k = g/cos θ_W. Positive real numbers z, je and jq stand in for the Z field and the electron and quark currents. The Lagrangian density without derivatives is M²z²/2 − kz(je + jq); Leff is its value after eliminating z. At tree level, M_W = M cos θ_W and G_F = √2 g²/(8M_W²).

A nucleus with Zs protons and Ns neutrons has net quark numbers N_u = 2Zs + Ns and N_d = Zs + 2Ns, which add coherently. With s = sin²θ_W, the parity-violating electron–quark couplings are C₁u = −1/2 + 4s/3 and C₁d = 1/2 − 2s/3. The weak charge is defined as Q_W = −2(C₁u N_u + C₁d N_d).
-/

open Real

namespace FromZExchangeToTheWeak

/-- The derivative of the Lagrangian density M²z²/2 − kz(je + jq) with respect to the field z is M²z − k(je + jq). -/
theorem contact_lagrangian_derivative_in_z_field (k M je jq z : ℝ) (hk : 0 < k) (hM : 0 < M) (hje : 0 < je) (hjq : 0 < jq) (hz : 0 < z) :
    deriv (fun z ↦ M ^ 2 * z ^ 2 / 2 - k * z * (je + jq)) z = M ^ 2 * z - k * (je + jq) := by
  have hder : HasDerivAt (fun z ↦ M ^ 2 * z ^ 2 / 2 - k * z * (je + jq)) _ z :=
    ((((hasDerivAt_id' _).fun_pow 2).const_mul (M ^ 2)).div_const 2).fun_sub (((hasDerivAt_id' _).const_mul k).mul_const (je + jq))
  rw [hder.deriv]
  ring

/-- Substituting z = k(je + jq)/M² into the Lagrangian density gives Leff = −k²(je + jq)²/(2M²). -/
theorem effective_lagrangian_is_total_current_squared (k M je jq Leff : ℝ) (hk : 0 < k) (hM : 0 < M) (hje : 0 < je) (hjq : 0 < jq)
    (eLeff : Leff = M ^ 2 * (k * (je + jq) / M ^ 2) ^ 2 / 2 - k * (k * (je + jq) / M ^ 2) * (je + jq)) :
    Leff = (-k ^ 2) * (je + jq) ^ 2 / (2 * M ^ 2) := by
  subst eLeff
  field_simp
  ring

/-- The contact strength (g/cos θ_W)²/M² equals 4√2 G_F, where G_F is the tree-level expression √2 g²/(8(M cos θ_W)²). -/
theorem contact_strength_eq_four_sqrt_two_fermi_constant (M g th : ℝ) (hM : 0 < M) (hg : 0 < g) (hth : 0 < th) (hne : cos th ≠ 0)
    (hne1 : 8 * (M * cos th) ^ 2 ≠ 0) :
    (g / cos th) ^ 2 / M ^ 2 = 4 * √2 * (√2 * g ^ 2 / (8 * (M * cos th) ^ 2)) := by
  field_simp
  rw [Real.sq_sqrt (by positivity)]
  ring

/-- With the tree-level couplings and the net quark numbers of a nucleus with Zs protons and Ns neutrons, the weak charge −2(C₁u N_u + C₁d N_d) equals −Ns + Zs(1 − 4 sin²θ_W). -/
theorem weak_charge_in_proton_and_neutron_numbers (Zs Ns s : ℝ) (hZs : 0 < Zs) (hNs : 0 < Ns) (hs : 0 < s) :
    (-2) * (((-1) / 2 + 4 * s / 3) * (2 * Zs + Ns) + (1 / 2 - 2 * s / 3) * (Zs + 2 * Ns)) = (-Ns) + Zs * (1 - 4 * s) := by
  ring

end FromZExchangeToTheWeak
